import Mathlib

/-!
# Water feedback in HF vapour etching of silicon dioxide in a flow reactor

Oxide is etched by SiO₂ + 4 HF → SiF₄ + 2 H₂O in a well-stirred, isothermal reactor, initially at feed composition. All product water enters the gas. With HF in excess, the assumed molar oxide removal flux is J = ks·c, with rate coefficient ks and water concentration c. The water balance is vv·dc/dt = q·(ci−c) + 2·ar·J, with time t, gas volume vv, volumetric flow q, oxide area ar and feed water concentration ci. For q > 2·ar·ks, the steady etch rate is ks·q/(q−2·ar·ks) times ci divided by the oxide's molar density.

Write x = c/ci, gs = 2·ar·ks/q and es = 2·ci/cF, where cF is the feed HF concentration. The HF concentration relative to the feed is 1−es·(x−1). An alternative rate law, also first order in HF, multiplies J by this factor, giving (vv/q)·dx/dt = 1−x+gs·x·(1−es·(x−1)).
-/

open Real

namespace WaterFeedbackInHfVapourEtching

/-- For q ≠ 2·ar·ks and t > 0, the water concentration c(t) = ci·[1 + 2·ar·ks·(1 − exp(−(q − 2·ar·ks)·t/vv))/(q − 2·ar·ks)] satisfies the water balance with HF in excess, vv·dc/dt = q·ci − (q − 2·ar·ks)·c. -/
theorem transient_concentration_solves_water_balance (t q ar ks vv ci : ℝ) (ht : 0 < t) (hq : 0 < q) (har : 0 < ar) (hks : 0 < ks)
    (hvv : 0 < vv) (hci : 0 < ci) (hne : q - 2 * ar * ks ≠ 0) :
    vv * deriv (fun t ↦ ci * (1 + 2 * ar * ks * (1 - exp ((-(q - 2 * ar * ks)) * t / vv)) / (q - 2 * ar * ks))) t = q * ci - (q - 2 * ar * ks) * ci * (1 + 2 * ar * ks * (1 - exp ((-(q - 2 * ar * ks)) * t / vv)) / (q - 2 * ar * ks)) := by
  have hder : HasDerivAt (fun t ↦ ci * (1 + 2 * ar * ks * (1 - exp ((-(q - 2 * ar * ks)) * t / vv)) / (q - 2 * ar * ks))) _ t :=
    (((((((hasDerivAt_id' _).const_mul (-(q - 2 * ar * ks))).div_const vv).exp.const_sub 1).const_mul (2 * ar * ks)).div_const (q - 2 * ar * ks)).const_add 1).const_mul ci
  rw [hder.deriv]
  field_simp
  ring

/-- At fixed flow and area with q ≠ 2·ar·ks, the logarithmic sensitivity (ks/f)·∂f/∂ks of f = ks·q/(q − 2·ar·ks) equals 1/(1 − 2·ar·ks/q). For q > 2·ar·ks, f is the steady etch rate up to a constant factor. -/
theorem log_sensitivity_of_steady_rate_to_rate_coefficient (q ar ks : ℝ) (hq : 0 < q) (har : 0 < ar) (hks : 0 < ks)
    (hne : ks * q / (q - 2 * ar * ks) ≠ 0) (hne1 : q - 2 * ar * ks ≠ 0)
    (hne2 : 1 - 2 * ar * ks / q ≠ 0) :
    ks * deriv (fun ks ↦ ks * q / (q - 2 * ar * ks)) ks / (ks * q / (q - 2 * ar * ks)) = 1 / (1 - 2 * ar * ks / q) := by
  have hder : HasDerivAt (fun ks ↦ ks * q / (q - 2 * ar * ks)) _ ks :=
    ((hasDerivAt_id' _).mul_const q).fun_div (((hasDerivAt_id' _).const_mul (2 * ar)).const_sub q) hne1
  rw [hder.deriv]
  field_simp
  ring

/-- For the rate law that is also first order in HF, the right side of the dimensionless water balance, 1 − x + gs·x·(1 − es·(x − 1)), equals the quadratic 1 + (gs·(1 + es) − 1)·x − gs·es·x² in the relative water concentration x. -/
theorem water_balance_with_hf_depletion_is_quadratic (x gs es : ℝ) (hx : 0 < x) (hgs : 0 < gs) (hes : 0 < es) :
    1 - x + gs * x * (1 - es * (x - 1)) = 1 + (gs * (1 + es) - 1) * x - gs * es * x ^ 2 := by
  ring

end WaterFeedbackInHfVapourEtching
